import Mathlib

/-!
# Donor yield of a phosphine-filled dimer window on Si(100)

A hydrogen-terminated Si(100) surface carries a window of adjacent bare dimers in one dimer row. Each phosphine occupies three consecutive bare dimers and blocks them permanently. Phosphines arrive one at a time, each taking one of the vacant triples with equal probability, until none is left. A three-dimer window thus receives one phosphine, and a six-dimer window receives one or two with probability 1/2 each.

The window is planned for three dimers but opens to six with probability u. Each placed phosphine becomes an incorporated donor with probability q, independently of the others and of the window length.
-/

open Real

namespace DonorYieldOfAPhosphineFilled

/-- The probability of exactly one donor, summed over three-dimer and six-dimer windows with their weights 1 − u and u, equals q(1 + u(1/2 − q)). -/
theorem single_donor_probability_eq (q u : ℝ) (hq : 0 < q) (hu : 0 < u) :
    (1 - u) * q + u * (q / 2 + q * (1 - q)) = q * (1 + u * (1 / 2 - q)) := by
  ring

/-- The probability q(1 + u(1/2 − q)) of exactly one donor plus twice the probability uq²/2 of two donors equals the mean donor number q(1 + u/2). -/
theorem single_add_twice_double_donor_probability_eq_mean (q u : ℝ) (hq : 0 < q) (hu : 0 < u) :
    q * (1 + u * (1 / 2 - q)) + 2 * (u * q ^ 2 / 2) = q * (1 + u / 2) := by
  ring

end DonorYieldOfAPhosphineFilled
